import Mathlib

/-!
# Boltzmann factor of a four-spin Heisenberg ring from the ratio of two susceptibility lines

A ring of four spins 1/2 with antiferromagnetic Heisenberg coupling J > 0 is in equilibrium at temperature T and zero field. The absorptive susceptibility χ″(E) of the staggered spin G = S₁ᶻ − S₂ᶻ + S₃ᶻ − S₄ᶻ has lines at energies J and 2J.

Here u = exp(−J/(k_B T)), and z = 1 + 3u + 7u² + 5u³ is the partition function with energies measured from the singlet ground state. The weights π⁻¹∫χ″ dE of the lower and upper line are taken as premises: Wa = 8(1 − u)/(3z) and Wb = 10(u − u³)/(3z).

The measured line areas are these weights times a common unknown factor. The symbol y is the ratio of the upper line's area to the lower line's, and uy = (√(1 + 16y/5) − 1)/2 is the value of u inferred from y.
-/

open Real

namespace BoltzmannFactorOfAFourSpin

/-- For u > 0 and nonzero Wa, the ratio of the upper to the lower line weight is Wb/Wa = 5u(1 + u)/4. -/
theorem line_weight_ratio_eq (u z Wa Wb : ℝ) (hu : 0 < u) (hne : Wa ≠ 0) (ez : z = 1 + 3 * u + 7 * u ^ 2 + 5 * u ^ 3)
    (eWa : Wa = 8 * (1 - u) / (3 * z)) (eWb : Wb = 10 * (u - u ^ 3) / (3 * z)) :
    Wb / Wa = 5 * u * (1 + u) / 4 := by
  subst eWb eWa ez
  grind

/-- For every positive area ratio y, the inferred value uy = (√(1 + 16y/5) − 1)/2 satisfies 5·uy·(1 + uy)/4 = y. -/
theorem inferred_boltzmann_factor_reproduces_ratio (y uy : ℝ) (hy : 0 < y) (euy : uy = (√(1 + 16 * y / 5) - 1) / 2) :
    5 * uy * (1 + uy) / 4 = y := by
  subst euy
  grind

/-- For a positive area ratio y and 1 + 2·uy ≠ 0, the sensitivity of the inferred Boltzmann factor to a relative change of the ratio is y·d(uy)/dy = uy(1 + uy)/(1 + 2·uy). -/
theorem ratio_mul_deriv_inferred_boltzmann_factor (y uy : ℝ) (hy : 0 < y) (hne : 1 + 2 * uy ≠ 0) (euy : uy = (√(1 + 16 * y / 5) - 1) / 2) :
    y * deriv (fun y ↦ (√(1 + 16 * y / 5) - 1) / 2) y = uy * (1 + uy) / (1 + 2 * uy) := by
  subst euy
  have hder : HasDerivAt (fun y ↦ (√(1 + 16 * y / 5) - 1) / 2) _ y :=
    ((((((hasDerivAt_id' _).const_mul 16).div_const 5).const_add 1).sqrt (by positivity)).sub_const 1).div_const 2
  rw [hder.deriv]
  grind

end BoltzmannFactorOfAFourSpin
